import Mathlib

/-!
# Switching time and parameter sensitivities of a perpendicular macrospin

A perpendicular macrospin without applied field obeys the Gilbert equation with thermal noise and a damping-like torque from a current I. D is the thermal stability factor, u = 1−cos θ for tilt angle θ, and ep = I/Ic0−1, where Ic0 is the critical current. The probability density ρ(u) has flux proportional to (u+ep)ρ−(∂ρ/∂u)/(2D). The mean switching time is a double integral over u and v ≤ u, rescaled by x = √D·u and w = v/u.

g0 and g1 are the decay rates of a small tilt angle at zero current and at current I₁, so Ic0/I₁ = g0/(g0−g1). ff is the small-tilt precession frequency at zero current and af = g0/(2π·ff) the Gilbert damping. Hf = ff·(1+af²) equals γμ₀Hk/(2π), with gyromagnetic ratio γ and anisotropy field Hk.
-/

open Real

namespace SwitchingTimeAndParameterSensitivitiesOf

/-- For the Boltzmann density ρ = exp(D(1−u)²), the diffusion term (∂ρ/∂u)/(2D) equals the zero-current drift term (u−1)ρ, so the two cancel in the flux. -/
theorem boltzmann_density_zero_flux_at_zero_current (D u : ℝ) (hD : 0 < D) (hu : 0 < u) :
    deriv (fun u ↦ exp (D * (1 - u) ^ 2)) u / (2 * D) = (u - 1) * exp (D * (1 - u) ^ 2) := by
  have hder : HasDerivAt (fun u ↦ exp (D * (1 - u) ^ 2)) _ u :=
    ((((hasDerivAt_id' _).const_sub 1).fun_pow 2).const_mul D).exp
  rw [hder.deriv]
  field_simp
  ring

/-- Above the critical current (ep > 0) and for positive D, x and w, substituting u = x/√D and v = w·u turns the exponent D[(v+ep)²−(u+ep)²] of the switching-time integral into −x²(1−w²) − 2·ep·√D·x·(1−w). -/
theorem switching_time_exponent_in_rescaled_variables (D x ep w : ℝ) (hD : 0 < D) (hx : 0 < x) (hep : 0 < ep) (hw : 0 < w) :
    D * ((w * x / √D + ep) ^ 2 - (x / √D + ep) ^ 2) = (-x ^ 2) * (1 - w ^ 2) - 2 * ep * √D * x * (1 - w) := by
  field_simp
  rw [Real.sq_sqrt (by positivity)]
  ring

/-- At fixed g1, the logarithmic derivative of the inferred ratio Ic0/I₁ = g0/(g0−g1) with respect to ln g0 is −g1/(g0−g1). -/
theorem critical_current_sensitivity_to_zero_current_decay_rate (g0 g1 : ℝ) (hg0 : 0 < g0) (hg1 : 0 < g1) (hne : g0 / (g0 - g1) ≠ 0) (hne1 : g0 - g1 ≠ 0) :
    g0 * deriv (fun g0 ↦ g0 / (g0 - g1)) g0 / (g0 / (g0 - g1)) = (-g1) / (g0 - g1) := by
  have hder : HasDerivAt (fun g0 ↦ g0 / (g0 - g1)) _ g0 :=
    (hasDerivAt_id' _).fun_div ((hasDerivAt_id' _).sub_const g1) hne1
  rw [hder.deriv]
  field_simp
  ring

/-- At fixed g0, the logarithmic derivative of the inferred ratio Ic0/I₁ = g0/(g0−g1) with respect to ln g1 is g1/(g0−g1). -/
theorem critical_current_sensitivity_to_decay_rate_under_current (g0 g1 : ℝ) (hg0 : 0 < g0) (hg1 : 0 < g1) (hne : g0 / (g0 - g1) ≠ 0) (hne1 : g0 - g1 ≠ 0) :
    g1 * deriv (fun g1 ↦ g0 / (g0 - g1)) g1 / (g0 / (g0 - g1)) = g1 / (g0 - g1) := by
  have hder : HasDerivAt (fun g1 ↦ g0 / (g0 - g1)) _ g1 :=
    (hasDerivAt_const _ g0).fun_div ((hasDerivAt_id' _).const_sub g0) hne1
  rw [hder.deriv]
  field_simp
  ring

/-- At fixed precession frequency ff, the logarithmic derivative of Hf, which is proportional to the inferred anisotropy field, with respect to ln g0 is 2·af²/(1+af²). -/
theorem anisotropy_field_sensitivity_to_zero_current_decay_rate (g0 ff af Hf : ℝ) (hg0 : 0 < g0) (hff : 0 < ff) (eaf : af = g0 / (2 * π * ff))
    (eHf : Hf = ff * (1 + af ^ 2)) :
    g0 * deriv (fun g0 ↦ ff * (1 + (g0 / (2 * π * ff)) ^ 2)) g0 / Hf = 2 * af ^ 2 / (1 + af ^ 2) := by
  subst eHf eaf
  have hder : HasDerivAt (fun g0 ↦ ff * (1 + (g0 / (2 * π * ff)) ^ 2)) _ g0 :=
    ((((hasDerivAt_id' _).div_const (2 * π * ff)).fun_pow 2).const_add 1).const_mul ff
  rw [hder.deriv]
  grind

end SwitchingTimeAndParameterSensitivitiesOf
